import Mathlib

/-!
# Stretching and bending energy of a striped elastic wafer

A thin, round, isotropic, linearly elastic wafer with a free edge carries tensioned stripes along x on its top face and along y on its bottom face. The stripes add no stiffness, slopes are small, and curvatures are uniform.

Em is Young's modulus, nu Poisson's ratio, hs the wafer thickness and Rs its radius. fl is the constant tensile force per unit width of each stripe set. Nx, Ny and Nxy are the total in-plane forces per unit width, wafer plus stripes; ex, ey and gxy are the mid-plane normal strains and shear strain.

Db is the bending stiffness. With w(x,y) the upward deflection, aa = (∂²w/∂x² + ∂²w/∂y²)/2, bb = (∂²w/∂x² − ∂²w/∂y²)/2 and cc = ∂²w/∂x∂y.
-/

open Real

namespace StretchingAndBendingEnergyOfA

/-- With the strains given by Hooke's law, the wafer's in-plane elastic energy plus the stripe energy fl·(ex + ey), per unit area, equals a quadratic expression in the total forces minus fl²(1 − nu)/(Em·hs). -/
theorem in_plane_energy_in_terms_of_total_forces (Em hs fl nu Nx Ny Nxy ex ey gxy : ℝ) (hEm : 0 < Em) (hhs : 0 < hs) (hfl : 0 < fl)
    (hnu : 0 < nu) (eex : ex = (Nx - fl - nu * (Ny - fl)) / (Em * hs))
    (eey : ey = (Ny - fl - nu * (Nx - fl)) / (Em * hs))
    (egxy : gxy = 2 * (1 + nu) * Nxy / (Em * hs)) :
    ((Nx - fl) * ex + (Ny - fl) * ey + Nxy * gxy) / 2 + fl * (ex + ey) = ((Nx + Ny) ^ 2 - 2 * (1 + nu) * (Nx * Ny - Nxy ^ 2)) / (2 * Em * hs) - fl ^ 2 * (1 - nu) / (Em * hs) := by
  subst egxy eey eex
  ring

/-- Kirchhoff's bending energy per unit area, written in the mean curvature aa, the saddle curvature bb and the twist cc, is a sum of separate squares. The mean curvature carries the factor Db(1 + nu), the saddle curvature and the twist Db(1 − nu). -/
theorem bending_energy_in_mean_saddle_and_twist_curvatures (Db nu aa bb cc : ℝ) (hDb : 0 < Db) (hnu : 0 < nu) :
    Db / 2 * ((2 * aa) ^ 2 - 2 * (1 - nu) * (aa ^ 2 - bb ^ 2 - cc ^ 2)) = Db * ((1 + nu) * aa ^ 2 + (1 - nu) * (bb ^ 2 + cc ^ 2)) := by
  ring

/-- Let the mean stretching energy per unit area be Em·hs·Rs⁴/384 times the squared Gaussian curvature, and the bending stiffness Em·hs³/(12(1 − nu²)). Twice the stretching coefficient divided by the bending stiffness is then (1 − nu²)Rs⁴/(16hs²). -/
theorem stretching_coefficient_to_bending_stiffness_ratio (Em hs Rs nu : ℝ) (hEm : 0 < Em) (hhs : 0 < hs) (hRs : 0 < Rs) (hnu : 0 < nu)
    (hne : Em * hs ^ 3 / (12 * (1 - nu ^ 2)) ≠ 0) (hne1 : 12 * (1 - nu ^ 2) ≠ 0) :
    2 * (Em * hs * Rs ^ 4 / 384) / (Em * hs ^ 3 / (12 * (1 - nu ^ 2))) = (1 - nu ^ 2) * Rs ^ 4 / (16 * hs ^ 2) := by
  field_simp
  ring

end StretchingAndBendingEnergyOfA
